import Mathlib

/-!
# Temperature jump between a gas and a wall

A gas at rest conducts heat steadily to a plane wall that neither absorbs nor releases molecules on balance. Arriving molecules are assumed to keep the velocity distribution of the conducting gas right up to the wall, and so carry half of the conducted heat in addition to their Maxwellian energy flux.

A molecule has the mean internal energy z·k_B·T/2, and gz is the heat-capacity ratio. The mean energy per molecule arriving from a Maxwellian gas at temperature T is b·k_B·T, with b = 2 + z/2. Jn is the number flux of arriving molecules times k_B, and K is the net heat flux into the wall. The wall temperature is tw, and D is the gas temperature extrapolated to the wall minus tw. The energy accommodation coefficient is s.
-/

open Real

namespace TemperatureJumpBetweenAGasAnd

/-- For the heat-capacity ratio gz = (5 + z)/(3 + z), the mean energy per arriving molecule in units of k_B·T, 2 + z/2, equals (gz + 1)/(2(gz − 1)). -/
theorem arriving_energy_factor_from_heat_capacity_ratio (z gz : ℝ) (hz : 0 < z) (hne : 2 * (gz - 1) ≠ 0) (egz : gz = (5 + z) / (3 + z)) :
    2 + z / 2 = (gz + 1) / (2 * (gz - 1)) := by
  subst egz
  field_simp
  ring

/-- Let the temperature jump be D = (2 − s)/(2s) · K/(b·Jn). Then s times the difference between the arriving energy flux and the energy flux that equally many molecules leaving with a Maxwell distribution at the wall temperature would carry equals the net heat flux K into the wall. -/
theorem temperature_jump_satisfies_wall_energy_balance (s K b Jn tw D : ℝ) (hs : 0 < s) (hK : 0 < K) (hb : 0 < b) (hJn : 0 < Jn) (htw : 0 < tw)
    (eD : D = (2 - s) / (2 * s) * K / (b * Jn)) :
    s * (b * Jn * (tw + D) + K / 2 - b * Jn * tw) = K := by
  subst eD
  field_simp
  ring

end TemperatureJumpBetweenAGasAnd
